import Mathlib

/-!
# NOE and ROE cross-relaxation rates of a proton pair and their ratio

Two protons at a fixed distance, with dipolar constant b, Larmor frequency ω₀ and no scalar coupling, tumble isotropically with rank-2 correlation time τc. Assume bτc ≪ 1 and, under a spin lock, an effective field ωₑ far above the relaxation rates with ωₑτc ≪ 1. With j(ω) = τc/(1 + ω²τc²), Redfield theory gives the cross-relaxation rates σ_N = (b²/10)[6j(2ω₀) − j(0)] for the nuclear Overhauser effect (NOE) and σ_R = (b²/10)[2j(0) + 3j(ω₀)] for its rotating-frame form (ROE). These expressions are taken as given, and the theorems simplify them algebraically in units of k = b²τc/10. The variable uv is (ω₀τc)², assumed positive. The variable qsym stands for (4uv − 5)(1 + uv)/[(1 + 4uv)(5 + 2uv)], the closed form of −σ_N/σ_R.
-/

open Real

namespace NoeAndRoeCrossRelaxationRates

/-- The NOE cross-relaxation rate in units of k, σ_N/k = 6/(1 + 4uv) − 1, equals (5 − 4uv)/(1 + 4uv). -/
theorem noe_cross_relaxation_rate_closed_form (uv : ℝ) (huv : 0 < uv) :
    6 / (1 + 4 * uv) - 1 = (5 - 4 * uv) / (1 + 4 * uv) := by
  field_simp
  ring

/-- The ROE cross-relaxation rate in units of k, σ_R/k = 2 + 3/(1 + uv), equals (5 + 2uv)/(1 + uv). -/
theorem roe_cross_relaxation_rate_closed_form (uv : ℝ) (huv : 0 < uv) :
    2 + 3 / (1 + uv) = (5 + 2 * uv) / (1 + uv) := by
  field_simp
  ring

/-- The negated ratio of the NOE to the ROE cross-relaxation rate, −σ_N/σ_R, equals qsym = (4uv − 5)(1 + uv)/[(1 + 4uv)(5 + 2uv)]. -/
theorem negated_noe_to_roe_rate_ratio_closed_form (uv qsym : ℝ) (huv : 0 < uv)
    (eqsym : qsym = (4 * uv - 5) * (1 + uv) / ((1 + 4 * uv) * (5 + 2 * uv))) :
    (-(6 / (1 + 4 * uv) - 1)) / (2 + 3 / (1 + uv)) = qsym := by
  subst eqsym
  field_simp
  ring

end NoeAndRoeCrossRelaxationRates
